import Mathlib

/-!
# Strain-driven roughening of a film with adsorbed chlorine

A thick, isotropic elastic film under equal biaxial misfit strain ep roughens by surface diffusion. Its mean in-plane stress is sig, Young's modulus Ey and Poisson ratio nu. A shallow sinusoidal corrugation changes the stress across its ridges by d and, in plane strain, along them by nu·d.

Chlorine adsorbs on cells of two independent sites, where an occupied site has statistical weight z relative to an empty one. The coverage is the mean fraction of occupied sites.

A corrugation of wavenumber q grows at the rate M1·(A1·q³ − G1·q⁴). Here A1 = 2(1 − nu²)·sig²/Ey is the elastic factor, G1 the surface energy per area, and M1 the transport coefficient, the surface volume flux divided by minus the gradient of chemical potential per atomic volume. The ratio of the surface energy with chlorine to that of the bare surface is w.
-/

open Real

namespace StrainDrivenRougheningOfAFilm

/-- The derivative of the elastic energy density with respect to the stress change d across the ridges, with nu·d along them, is (1 − nu²)·sig/Ey at d = 0. -/
theorem deriv_strain_energy_density_at_mean_stress (sig nu Ey : ℝ) (hsig : 0 < sig) (hnu : 0 < nu) (hEy : 0 < Ey) :
    deriv (fun d ↦ ((sig + d) ^ 2 + (sig + nu * d) ^ 2 - 2 * nu * (sig + d) * (sig + nu * d)) / (2 * Ey)) 0 = (1 - nu ^ 2) * sig / Ey := by
  have hder : HasDerivAt (fun d ↦ ((sig + d) ^ 2 + (sig + nu * d) ^ 2 - 2 * nu * (sig + d) * (sig + nu * d)) / (2 * Ey)) _ 0 :=
    (((((hasDerivAt_id' _).const_add sig).fun_pow 2).fun_add ((((hasDerivAt_id' _).const_mul nu).const_add sig).fun_pow 2)).fun_sub ((((hasDerivAt_id' _).const_add sig).const_mul (2 * nu)).fun_mul (((hasDerivAt_id' _).const_mul nu).const_add sig))).div_const (2 * Ey)
  rw [hder.deriv]
  ring

/-- With the biaxial stress Ey·ep/(1 − nu), the elastic factor 2(1 − nu²)·sig²/Ey equals 2·Ey·(1 + nu)·ep²/(1 − nu). -/
theorem elastic_factor_in_terms_of_misfit_strain (nu Ey ep : ℝ) (hnu : 0 < nu) (hEy : 0 < Ey) (hep : 0 < ep) (hne : 1 - nu ≠ 0) :
    2 * (1 - nu ^ 2) * (Ey * ep / (1 - nu)) ^ 2 / Ey = 2 * Ey * (1 + nu) * ep ^ 2 / (1 - nu) := by
  field_simp
  ring

/-- The mean number of chlorine atoms in the two-site cell, divided by two, equals the Langmuir coverage z/(1 + z). -/
theorem two_site_coverage_eq_langmuir (z : ℝ) (hz : 0 < z) :
    (2 * z + 2 * z ^ 2) / (2 * (1 + 2 * z + z ^ 2)) = z / (1 + z) := by
  field_simp
  ring

/-- The probability that one given site of the cell is empty equals one minus the coverage. -/
theorem prob_given_site_empty_eq_one_sub_coverage (z : ℝ) (hz : 0 < z) :
    (1 + z) / (1 + 2 * z + z ^ 2) = 1 - z / (1 + z) := by
  field_simp
  ring

/-- The probability that both sites of the cell are empty equals the square of one minus the coverage. -/
theorem prob_both_sites_empty_eq_one_sub_coverage_sq (z : ℝ) (hz : 0 < z) :
    1 / (1 + 2 * z + z ^ 2) = (1 - z / (1 + z)) ^ 2 := by
  field_simp
  ring

/-- The derivative of the growth rate with respect to the wavenumber q vanishes at q = 3·A1/(4·G1). -/
theorem growth_rate_stationary_at_three_quarters_ratio (A1 G1 M1 : ℝ) (hA1 : 0 < A1) (hG1 : 0 < G1) (hM1 : 0 < M1) :
    deriv (fun q ↦ M1 * (A1 * q ^ 3 - G1 * q ^ 4)) (3 * A1 / (4 * G1)) = 0 := by
  have hder : HasDerivAt (fun q ↦ M1 * (A1 * q ^ 3 - G1 * q ^ 4)) _ (3 * A1 / (4 * G1)) :=
    ((((hasDerivAt_id' _).fun_pow 3).const_mul A1).fun_sub (((hasDerivAt_id' _).fun_pow 4).const_mul G1)).const_mul M1
  rw [hder.deriv]
  grind

/-- At the wavenumber 3·A1/(4·G1), the growth rate equals 27·M1·A1⁴/(256·G1³). -/
theorem growth_rate_at_stationary_wavenumber (A1 G1 M1 : ℝ) (hA1 : 0 < A1) (hG1 : 0 < G1) (hM1 : 0 < M1) :
    M1 * (A1 * (3 * A1 / (4 * G1)) ^ 3 - G1 * (3 * A1 / (4 * G1)) ^ 4) = 27 * M1 * A1 ^ 4 / (256 * G1 ^ 3) := by
  field_simp
  ring

/-- At the stationary wavenumber of the bare surface, and with elastic factor and transport coefficient unchanged, a surface energy w times the bare one multiplies the growth rate by 4 − 3w. -/
theorem growth_rate_ratio_at_fixed_bare_wavenumber (w : ℝ) (hw : 0 < w) (hne : (3 / 4) ^ 3 - (3 / 4) ^ 4 ≠ 0) :
    ((3 / 4) ^ 3 - w * (3 / 4) ^ 4) / ((3 / 4) ^ 3 - (3 / 4) ^ 4) = 4 - 3 * w := by
  ring

end StrainDrivenRougheningOfAFilm
